# Pinching by a finite resolution of the identity is an average of conjugations by the powers of its clock operator

## Two projectors

Take two operators with \(P_0P_1 = P_1P_0 = 0\) and \(P_0 + P_1 = 1\). Multiplying the sum by \(P_0\) or \(P_1\) gives \(P_0^2 = P_0\) and \(P_1^2 = P_1\). Any operator \(A\) splits into four blocks \(A_{ij} = P_iAP_j\), with \(A = A_{00} + A_{01} + A_{10} + A_{11}\). Set \(U = P_0 - P_1\). Then \(U^2 = P_0 + P_1 = 1\), and since \(UP_0 = P_0U = P_0\) and \(UP_1 = P_1U = -P_1\),
\[ UAU = A_{00} - A_{01} - A_{10} + A_{11}, \qquad \tfrac12\,(A + UAU) = P_0AP_0 + P_1AP_1 . \]
The off-diagonal blocks cancel because conjugation by \(U\) flips their sign. With \(m \ge 1\) projectors the signs become powers of a primitive \(m\)-th root of unity and the average has \(m\) terms.

For self-adjoint \(P_j\), the map \(\rho \mapsto \sum_j P_j\rho P_j\) on a density operator \(\rho\) is the update in an ideal projective measurement whose outcome is not read, so for finitely many outcomes the identity rewrites that update as an equal-weight mixture of \(m\) unitary conjugations.

## The algebra, the projectors and the clock operator

Operators are elements of `R`, an associative ring with unit, not assumed commutative, on which complex numbers act as scalars. Matrices and bounded operators on a Hilbert space are examples. No dimension, norm or adjoint enters until unitarity is discussed.

```lean
import Mathlib

open Finset

namespace PinchingByClock

noncomputable section

variable {R : Type*} [Ring R] [Algebra ℂ R] {m : ℕ}
```

The projectors are a family \(P_0, \dots, P_{m-1}\) indexed by `Fin m`, which counts from zero. Two conditions are imposed: \(P_iP_j = 0\) for \(i \ne j\) (`orth`, mutually exclusive sectors) and \(\sum_j P_j = 1\) (`complete`, the sectors exhaust the space). Orthogonality here means vanishing products and involves no inner product, so oblique projectors, such as the spectral projectors of a diagonalisable non-normal matrix, are included. Some \(P_j\) may be zero. The family is finite; infinite sums of projectors and continuous spectra are not covered.

```lean
/-- A resolution of the identity: pairwise orthogonal elements `P j` that sum to `1`. -/
structure IsResolution {S : Type*} [Ring S] {n : ℕ} (P : Fin n → S) : Prop where
  orth : ∀ i j, i ≠ j → P i * P j = 0
  complete : ∑ j, P j = 1
```

The phase is \(w = e^{2\pi \mathrm{i}/m}\), with \(\mathrm{i}\) the imaginary unit. It equals \(-1\) for \(m = 2\) and \(1\) for \(m = 1\).

```lean
/-- The phase `w = exp(2πi/m)`. -/
def omega (m : ℕ) : ℂ := Complex.exp (2 * Real.pi * Complex.I / m)
```

For complex weights \(f_0, \dots, f_{m-1}\), the spectral sum \(\sum_j f_jP_j\) acts as the number \(f_j\) on sector \(j\).

```lean
/-- The spectral sum `∑ f_j P_j` with complex weights `f_j`. -/
def spec (P : Fin m → R) (f : Fin m → ℂ) : R := ∑ j, f j • P j
```

The clock operator is the spectral sum with \(f_j = w^j\), that is \(U = \sum_j w^jP_j\). For \(m = 2\) it is \(P_0 - P_1\).

```lean
/-- The clock operator `U = ∑ w^j P_j`. -/
def clock (P : Fin m → R) : R := ∑ j : Fin m, omega m ^ (j : ℕ) • P j
```

The pinching of \(A\) is its block-diagonal part, \(\Phi(A) = \sum_j P_jAP_j\).

```lean
/-- The pinching of `A`, its block-diagonal part `∑ P_j A P_j`. -/
def pinch {S : Type*} [Ring S] {n : ℕ} (P : Fin n → S) (A : S) : S := ∑ j, P j * A * P j
```

## Products and powers of spectral sums

Idempotency need not be assumed. In \(\sum_j P_iP_j\) only \(j = i\) contributes, and the sum can also be done first:
\[ P_iP_i = \sum_j P_iP_j = P_i\sum_j P_j = P_i . \]
The two lines of the `calc` block are these steps: `Finset.sum_eq_single` discards the terms \(j \ne i\), and `h.complete` replaces the sum by 1.

```lean
/-- Every member of a resolution of the identity is idempotent. -/
theorem IsResolution.idem {S : Type*} [Ring S] {n : ℕ} {P : Fin n → S} (h : IsResolution P)
    (i : Fin n) : P i * P i = P i :=
  calc P i * P i = ∑ j, P i * P j := by
        symm
        exact Finset.sum_eq_single i (fun j _ hj => h.orth i j hj.symm) (by simp)
    _ = P i := by rw [← Finset.mul_sum, h.complete, mul_one]
```

With a second set of weights \(g_j\), the product of two spectral sums is
\[ \Big(\sum_i f_iP_i\Big)\Big(\sum_j g_jP_j\Big) = \sum_{i,j} f_ig_j\,P_iP_j = \sum_i f_ig_i\,P_i . \]
The proof expands the product, fixes \(i\), evaluates the diagonal term with `h.idem` and removes the others with `h.orth`.

```lean
/-- Spectral sums over one resolution multiply by multiplying their weights. -/
theorem spec_mul {P : Fin m → R} (h : IsResolution P) (f g : Fin m → ℂ) :
    spec P f * spec P g = spec P fun j => f j * g j := by
  simp only [spec]
  rw [Finset.sum_mul]
  refine Finset.sum_congr rfl fun i _ => ?_
  rw [Finset.mul_sum, Finset.sum_eq_single i]
  · rw [smul_mul_assoc, mul_smul_comm, smul_smul, h.idem]
  · intro j _ hj
    rw [smul_mul_assoc, mul_smul_comm, h.orth i j hj.symm, smul_zero, smul_zero]
  · simp
```

Induction on a natural number \(k\) gives \(\big(\sum_j f_jP_j\big)^k = \sum_j f_j^k P_j\). The case \(k = 0\) is completeness, \(1 = \sum_j P_j\), and the step is the product rule. In particular \(U^k = \sum_j (w^j)^kP_j\).

```lean
/-- The `k`-th power of a spectral sum has the `k`-th powers of the weights. -/
theorem spec_pow {P : Fin m → R} (h : IsResolution P) (f : Fin m → ℂ) (k : ℕ) :
    spec P f ^ k = spec P fun j => f j ^ k := by
  induction k with
  | zero => simp [spec, h.complete]
  | succ k ih =>
    rw [pow_succ, ih, spec_mul h]
    simp only [pow_succ]
```

## Cancellation of the phases

Fix \(0 \le i, j < m\) and write \(x = w^i\), \(y = w^j\). The claim is
\[ \sum_{k=0}^{m-1} x^k y^{\,m-k} = m\,\delta_{ij} . \]
Two facts about \(w\) are used: \(w^m = 1\), so that \(x^m = (w^m)^i = 1\) and likewise \(y^m = 1\), and the powers \(w^0, \dots, w^{m-1}\) are all different. Both are contained in `IsPrimitiveRoot (omega m) m`, which Mathlib supplies for \(m \neq 0\); this is the main use of the hypothesis `0 < m`.

For \(i = j\) each term is \(x^{k+(m-k)} = x^m = 1\) and the sum is \(m\). For \(i \ne j\) let \(S = \sum_{k<m} x^ky^{\,m-1-k}\). The product with \(x - y\) telescopes,
\[ S\,(x - y) = \sum_{k<m}\big(x^{k+1}y^{\,m-(k+1)} - x^ky^{\,m-k}\big) = x^m - y^m = 0 , \]
and \(x \ne y\) forces \(S = 0\). The wanted sum is \(S\,y = 0\). In the code `hne` is \(x - y \ne 0\), `geo` is the telescoped product and `zero` is \(S = 0\). The exponent `m - k` is subtraction of natural numbers, which agrees with ordinary subtraction because `range m` keeps \(k < m\). The bare word `omega` in those exponent steps is Lean's arithmetic tactic, not the phase.

```lean
/-- Orthogonality of the phases: `∑_{k<m} (w^i)^k (w^j)^(m-k) = m δ_ij` for `i, j < m`. -/
theorem phase_sum (hm : 0 < m) (i j : Fin m) :
    ∑ k ∈ range m, (omega m ^ (i : ℕ)) ^ k * (omega m ^ (j : ℕ)) ^ (m - k)
      = if i = j then (m : ℂ) else 0 := by
  have hp : IsPrimitiveRoot (omega m) m := Complex.isPrimitiveRoot_exp m hm.ne'
  have hone : ∀ a : ℕ, (omega m ^ a) ^ m = 1 := fun a => by
    rw [← pow_mul, mul_comm, pow_mul, hp.pow_eq_one, one_pow]
  split_ifs with hij
  · subst hij
    have term : ∀ k ∈ range m,
        (omega m ^ (i : ℕ)) ^ k * (omega m ^ (i : ℕ)) ^ (m - k) = 1 := fun k hk => by
      have e : k + (m - k) = m := by have := mem_range.mp hk; omega
      rw [← pow_add, e, hone]
    rw [Finset.sum_congr rfl term]
    simp
  · have hne : omega m ^ (i : ℕ) - omega m ^ (j : ℕ) ≠ 0 := fun e =>
      hij (Fin.ext (hp.pow_inj i.2 j.2 (sub_eq_zero.mp e)))
    -- geometric sum in two variables: S (x - y) = x^m - y^m = 0
    have geo : (∑ k ∈ range m, (omega m ^ (i : ℕ)) ^ k * (omega m ^ (j : ℕ)) ^ (m - 1 - k))
        * (omega m ^ (i : ℕ) - omega m ^ (j : ℕ))
        = (omega m ^ (i : ℕ)) ^ m - (omega m ^ (j : ℕ)) ^ m := by
      exact geom_sum₂_mul _ _ m
    rw [hone, hone, sub_self] at geo
    have zero := (mul_eq_zero.mp geo).resolve_right hne
    have term : ∀ k ∈ range m, (omega m ^ (i : ℕ)) ^ k * (omega m ^ (j : ℕ)) ^ (m - k)
        = (omega m ^ (i : ℕ)) ^ k * (omega m ^ (j : ℕ)) ^ (m - 1 - k) * omega m ^ (j : ℕ) :=
      fun k hk => by
        have e : m - k = (m - 1 - k) + 1 := by have := mem_range.mp hk; omega
        rw [e, pow_succ, mul_assoc]
    rw [Finset.sum_congr rfl term, ← Finset.sum_mul, zero, zero_mul]
```

## The relation \(U^m = 1\) and the averaging formula

The power rule with \(k = m\) gives \(U^m = \sum_j (w^j)^mP_j = \sum_j P_j = 1\). Hence \(U^{m-k}\) is the inverse of \(U^k\) for \(k \le m\), and the term \(U^kAU^{m-k}\) is a conjugation written with natural-number powers alone.

```lean
/-- The clock operator satisfies `U^m = 1`. -/
theorem clock_pow_card {P : Fin m → R} (h : IsResolution P) (hm : 0 < m) :
    clock P ^ m = 1 := by
  have hp : IsPrimitiveRoot (omega m) m := Complex.isPrimitiveRoot_exp m hm.ne'
  have hone : ∀ a : ℕ, (omega m ^ a) ^ m = 1 := fun a => by
    rw [← pow_mul, mul_comm, pow_mul, hp.pow_eq_one, one_pow]
  have hc : clock P = spec P fun j => omega m ^ (j : ℕ) := rfl
  rw [hc, spec_pow h]
  simp only [spec, hone, one_smul, h.complete]
```

Expanding both powers breaks each term into blocks,
\[ U^kAU^{m-k} = \sum_{i,j} (w^i)^k(w^j)^{m-k}\,P_iAP_j . \]
Summing over \(k\) first and inserting the phase sum leaves the diagonal:
\[ \sum_{k=0}^{m-1} U^kAU^{m-k} = \sum_{i,j} m\,\delta_{ij}\,P_iAP_j = m\sum_i P_iAP_i . \]
Division by \(m \neq 0\) finishes the argument. The theorem `pinch_eq_average` reads: for every resolution of the identity with \(m \ge 1\) members in a complex algebra and every element \(A\),
\[ \sum_j P_jAP_j = \frac1m\sum_{k=0}^{m-1} U^kAU^{m-k} . \]
In the proof `term` is the block expansion, and `key` moves the sum over \(k\) inward by two uses of `Finset.sum_comm` before applying `phase_sum`. The \(k = 0\) term is \(AU^m = A\), so \(m = 2\) returns \(\tfrac12(A + UAU)\), and \(m = 1\), where \(P_0 = U = 1\), returns \(A = A\).

```lean
/-- Pinching as an average over the clock operator:
`∑ P_j A P_j = (1/m) ∑_{k<m} U^k A U^(m-k)` for every `A`. -/
theorem pinch_eq_average {P : Fin m → R} (h : IsResolution P) (hm : 0 < m) (A : R) :
    pinch P A = (1 / m : ℂ) • ∑ k ∈ range m, clock P ^ k * A * clock P ^ (m - k) := by
  have hc : clock P = spec P fun j => omega m ^ (j : ℕ) := rfl
  -- block expansion of each term
  have term : ∀ k, clock P ^ k * A * clock P ^ (m - k) = ∑ i : Fin m, ∑ j : Fin m,
      ((omega m ^ (i : ℕ)) ^ k * (omega m ^ (j : ℕ)) ^ (m - k)) • (P i * A * P j) := by
    intro k
    rw [hc, spec_pow h, spec_pow h]
    simp only [spec]
    rw [Finset.sum_mul, Finset.sum_mul]
    refine Finset.sum_congr rfl fun i _ => ?_
    rw [Finset.mul_sum]
    refine Finset.sum_congr rfl fun j _ => ?_
    rw [smul_mul_assoc, smul_mul_assoc, mul_smul_comm, smul_smul]
  -- the sum over k removes the off-diagonal blocks
  have key : ∑ k ∈ range m, clock P ^ k * A * clock P ^ (m - k)
      = ∑ i, (m : ℂ) • (P i * A * P i) := by
    simp only [term]
    rw [Finset.sum_comm]
    refine Finset.sum_congr rfl fun i _ => ?_
    rw [Finset.sum_comm]
    simp only [← Finset.sum_smul, phase_sum hm]
    simp only [ite_smul, zero_smul, Finset.sum_ite_eq, Finset.mem_univ, if_true]
  have hm' : (m : ℂ) ≠ 0 := Nat.cast_ne_zero.mpr hm.ne'
  have h1 : (1 / m : ℂ) * m = 1 := by field_simp
  rw [pinch, key, ← Finset.smul_sum, smul_smul, h1, one_smul]
```

The two-projector formula can mislead, because there \(U\) is its own inverse. Generalising it as \(\frac1m\sum_k U^kAU^k\) gives block \((i,j)\) the coefficient \(\frac1m\sum_k w^{(i+j)k}\), which selects \(i + j \equiv 0 \pmod m\) in place of \(i = j\). For \(m = 3\) that average is \(P_0AP_0 + P_1AP_2 + P_2AP_1\), which is not the pinching in general. This comparison and the remarks on measurement are commentary that no theorem in the code states.

## Operators that pinching leaves unchanged

An operator satisfies \(\Phi(A) = A\) exactly when \(UA = AU\). For the forward direction, orthogonality and idempotency give \(UP_j = w^jP_j = P_jU\) (`hl` and `hr`), so
\[ U\,\Phi(A) = \sum_j w^jP_jAP_j = \Phi(A)\,U \]
for every \(A\) (`comm`), and \(\Phi(A) = A\) turns this into \(UA = AU\). Conversely, if \(A\) commutes with \(U\) it commutes with \(U^k\), each term of the average is \(AU^{k+(m-k)} = A\), and the average of \(m\) copies of \(A\) is \(A\). A Hamiltonian that belongs to the algebra, such as a matrix or a bounded operator, is therefore block diagonal with respect to the given sectors precisely when it commutes with the single operator \(U\).

```lean
/-- An operator equals its pinching exactly when it commutes with the clock operator. -/
theorem pinch_eq_self_iff {P : Fin m → R} (h : IsResolution P) (hm : 0 < m) (A : R) :
    pinch P A = A ↔ clock P * A = A * clock P := by
  constructor
  · have hl : ∀ j : Fin m, clock P * P j = omega m ^ (j : ℕ) • P j := fun j => by
      rw [clock, Finset.sum_mul, Finset.sum_eq_single j]
      · rw [smul_mul_assoc, h.idem]
      · intro i _ hi
        rw [smul_mul_assoc, h.orth i j hi, smul_zero]
      · simp
    have hr : ∀ j : Fin m, P j * clock P = omega m ^ (j : ℕ) • P j := fun j => by
      rw [clock, Finset.mul_sum, Finset.sum_eq_single j]
      · rw [mul_smul_comm, h.idem]
      · intro i _ hi
        rw [mul_smul_comm, h.orth j i hi.symm, smul_zero]
      · simp
    have comm : clock P * pinch P A = pinch P A * clock P := by
      rw [pinch, Finset.mul_sum, Finset.sum_mul]
      refine Finset.sum_congr rfl fun j _ => ?_
      rw [mul_assoc (P j * A), hr, ← mul_assoc, ← mul_assoc, hl, smul_mul_assoc,
        smul_mul_assoc, mul_smul_comm]
    intro hA
    rwa [hA] at comm
  · intro hc
    have c : Commute (clock P) A := hc
    have term : ∀ k ∈ range m, clock P ^ k * A * clock P ^ (m - k) = A := fun k hk => by
      have e : k + (m - k) = m := by have := mem_range.mp hk; omega
      rw [(c.pow_left k).eq, mul_assoc, ← pow_add, e, clock_pow_card h hm, mul_one]
    have hm' : (m : ℂ) ≠ 0 := Nat.cast_ne_zero.mpr hm.ne'
    have h1 : (1 / m : ℂ) * m = 1 := by field_simp
    rw [pinch_eq_average h hm A, Finset.sum_congr rfl term, Finset.sum_const, card_range,
      ← Nat.cast_smul_eq_nsmul ℂ, smul_smul, h1, one_smul]
```

## Self-adjoint projectors: unitarity and the norm bound

Now let the algebra carry an adjoint \(A \mapsto A^*\), written `star`. The classes `StarRing R` and `StarModule ℂ R` make it an additive involution with \((AC)^* = C^*A^*\) for elements \(A, C\) and \((cA)^* = \bar c\,A^*\) for complex \(c\). The new hypothesis `hP` is \(P_j^* = P_j\), which on a Hilbert space makes the sectors orthogonal subspaces. From \(|w|^m = 1\) follows \(|w| = 1\) (`hn`). The adjoint is \(U^* = \sum_j \overline{w^j}P_j\) (`hs`), and the product rule gives
\[ U^*U = UU^* = \sum_j |w^j|^2P_j = 1 , \]
which is membership in `unitary R`.

```lean
/-- For self-adjoint projectors the clock operator is unitary. -/
theorem clock_mem_unitary [StarRing R] [StarModule ℂ R] {P : Fin m → R} (h : IsResolution P)
    (hm : 0 < m) (hP : ∀ j, star (P j) = P j) : clock P ∈ unitary R := by
  have hp : IsPrimitiveRoot (omega m) m := Complex.isPrimitiveRoot_exp m hm.ne'
  have hn : ‖omega m‖ = 1 := by
    have := congrArg norm hp.pow_eq_one
    rw [norm_pow, norm_one] at this
    exact (pow_eq_one_iff_of_nonneg (norm_nonneg _) hm.ne').mp this
  have h2 : ∀ a : ℕ, omega m ^ a * star (omega m ^ a) = 1 := fun a => by
    rw [Complex.star_def, Complex.mul_conj, Complex.normSq_eq_norm_sq, norm_pow, hn]
    simp
  have h1 : ∀ a : ℕ, star (omega m ^ a) * omega m ^ a = 1 := fun a => by rw [mul_comm, h2]
  have hs : star (clock P) = spec P fun j => star (omega m ^ (j : ℕ)) := by
    simp only [clock, spec, star_sum, star_smul, hP]
  have hc : clock P = spec P fun j => omega m ^ (j : ℕ) := rfl
  refine (⟨?_, ?_⟩ : star (clock P) * clock P = 1 ∧ clock P * star (clock P) = 1)
  · rw [hs, hc, spec_mul h]
    simp only [spec, h1, one_smul, h.complete]
  · rw [hs, hc, spec_mul h]
    simp only [spec, h2, one_smul, h.complete]
```

In a unital C*-algebra `B`, for instance the bounded operators on a Hilbert space with the operator norm, multiplication by a unitary on either side preserves the norm. Powers of \(U\) are unitary, so \(\|U^kAU^{m-k}\| = \|A\|\) (`term`), and the triangle inequality (`hsum`) gives
\[ \|\Phi(A)\| \le \frac1m\sum_{k<m}\|U^kAU^{m-k}\| = \frac1m\,m\,\|A\| = \|A\| . \]
The bound is for the C*-norm and for self-adjoint projectors. Trace norms, traces and positivity of \(\Phi(A)\) are not treated.

```lean
/-- In a C*-algebra, pinching with self-adjoint projectors does not increase the norm. -/
theorem norm_pinch_le {B : Type*} [CStarAlgebra B] {P : Fin m → B} (h : IsResolution P)
    (hm : 0 < m) (hP : ∀ j, star (P j) = P j) (A : B) : ‖pinch P A‖ ≤ ‖A‖ := by
  have hU := clock_mem_unitary h hm hP
  have term : ∀ k, ‖clock P ^ k * A * clock P ^ (m - k)‖ = ‖A‖ := fun k => by
    rw [CStarRing.norm_mul_mem_unitary _ (pow_mem hU _),
      CStarRing.norm_mem_unitary_mul _ (pow_mem hU _)]
  have hsum : ‖∑ k ∈ range m, clock P ^ k * A * clock P ^ (m - k)‖ ≤ m * ‖A‖ :=
    (norm_sum_le _ _).trans (by simp only [term]; simp)
  have hm' : (0 : ℝ) < m := Nat.cast_pos.mpr hm
  have hn : ‖(1 / m : ℂ)‖ = 1 / m := by simp
  rw [pinch_eq_average h hm A, norm_smul, hn]
  calc _ ≤ 1 / (m : ℝ) * (m * ‖A‖) := mul_le_mul_of_nonneg_left hsum (by positivity)
    _ = ‖A‖ := by field_simp
```

## Spin one half along the x axis

With the Pauli matrices \(\sigma_x = \begin{pmatrix}0&1\\1&0\end{pmatrix}\) and \(\sigma_z = \begin{pmatrix}1&0\\0&-1\end{pmatrix}\), take \(P_0 = (1 + \sigma_x)/2\) and \(P_1 = (1 - \sigma_x)/2\). They project onto the normalised states \(|\pm\rangle = (1, \pm1)^{\mathsf T}/\sqrt2\).

```lean
/-- The matrices `(1 + σ_x)/2` and `(1 - σ_x)/2`. -/
def projX : Fin 2 → Matrix (Fin 2) (Fin 2) ℂ :=
  ![!![1 / 2, 1 / 2; 1 / 2, 1 / 2], !![1 / 2, -1 / 2; -1 / 2, 1 / 2]]
```

Since \(\sigma_x^2 = 1\), the products \(P_0P_1 = P_1P_0 = (1 - \sigma_x^2)/4\) vanish, the sum is 1, and both matrices are real and symmetric, hence fixed by `star`, the conjugate transpose. Because \(\sigma_z|\pm\rangle = |\mp\rangle\), the diagonal elements \(\langle\pm|\sigma_z|\pm\rangle\) are zero and \(\Phi(\sigma_z) = 0\). The averaging formula agrees, as \(U = \sigma_x\) and \(\sigma_x\sigma_z\sigma_x = -\sigma_z\). The theorem states that `projX` is a resolution, that its members are self-adjoint and that the pinching of \(\sigma_z\) vanishes, so pinching can differ from the identity map. Its proof checks each of these matrix equations entry by entry.

```lean
/-- The matrices `(1 ± σ_x)/2` form a self-adjoint resolution of the identity, and their
pinching of `σ_z` vanishes. -/
theorem projX_witness : IsResolution projX ∧ (∀ j, star (projX j) = projX j) ∧
    pinch projX !![1, 0; 0, -1] = 0 := by
  refine ⟨⟨fun i j hij => ?_, ?_⟩, fun j => ?_, ?_⟩
  · fin_cases i <;> fin_cases j <;>
      first
        | exact absurd rfl hij
        | (ext a b; fin_cases a <;> fin_cases b <;>
            simp [projX, Matrix.mul_apply, Fin.sum_univ_two] <;> norm_num)
  · ext a b
    fin_cases a <;> fin_cases b <;> simp [projX, Fin.sum_univ_two] <;> norm_num
  · ext a b
    fin_cases j <;> fin_cases a <;> fin_cases b <;> simp [projX, Matrix.star_apply]
  · ext a b
    fin_cases a <;> fin_cases b <;>
      simp [pinch, projX, Fin.sum_univ_two] <;> norm_num

end

end PinchingByClock
```

```lean
#print axioms PinchingByClock.pinch_eq_average
#print axioms PinchingByClock.pinch_eq_self_iff
#print axioms PinchingByClock.norm_pinch_le
```

```
'PinchingByClock.pinch_eq_average' depends on axioms: [propext, Classical.choice, Quot.sound]
'PinchingByClock.pinch_eq_self_iff' depends on axioms: [propext, Classical.choice, Quot.sound]
'PinchingByClock.norm_pinch_le' depends on axioms: [propext, Classical.choice, Quot.sound]
```
